import Mathlib

/-!
# Leaching of a photoacid generator from a resist into immersion water

Water extracts photoacid generator from a well-mixed resist surface layer of constant thickness b, without refilling or reaction. C0 is the initial number of extractable molecules per volume, t the contact time, and k the transfer velocity referred to the resist-side concentration. For clean water, the outward flux is k·Cs, where Cs = C0·exp(−kt/b) is the layer's concentration; Ms = C0·b·(1 − exp(−kt/b)) is the number released per area.

Alternatively, the water is a well-mixed layer of thickness Hs that starts clean and keeps all it receives. Ks is the water-to-resist concentration ratio at zero net flux, ep = b/(Ks·Hs), and Mw is the number released per area. The concentrations are then C0 − Mw/b in the resist and Mw/Hs in the water, and the flux is k times the resist concentration minus k/Ks times the water concentration. The quantities b, k, C0, t, Hs and Ks are positive.
-/

open Real

namespace LeachingOfAPhotoacidGeneratorFrom

/-- The concentration Cs = C0·exp(−kt/b) satisfies the balance for clean water: b times its time derivative equals −k·Cs. -/
theorem exponential_concentration_satisfies_layer_balance (b k C0 t Cs : ℝ) (hb : 0 < b) (hk : 0 < k) (hC0 : 0 < C0) (ht : 0 < t)
    (eCs : Cs = C0 * exp ((-k) * t / b)) :
    b * deriv (fun t ↦ C0 * exp ((-k) * t / b)) t = (-k) * Cs := by
  subst eCs
  have hder : HasDerivAt (fun t ↦ C0 * exp ((-k) * t / b)) _ t :=
    (((hasDerivAt_id' _).const_mul (-k)).div_const b).exp.const_mul C0
  rw [hder.deriv]
  field_simp

/-- With the clean-water expressions for Cs and Ms, the amount per area remaining in the layer, b·Cs, and the amount released per area, Ms, add up to the initial content C0·b. -/
theorem remaining_plus_released_eq_initial_content (b k C0 t Cs Ms : ℝ) (hb : 0 < b) (hk : 0 < k) (hC0 : 0 < C0) (ht : 0 < t)
    (eCs : Cs = C0 * exp ((-k) * t / b)) (eMs : Ms = C0 * b * (1 - exp ((-k) * t / b))) :
    b * Cs + Ms = C0 * b := by
  subst eMs eCs
  ring

/-- For a water layer of thickness Hs, the time derivative of the released amount Mw = C0·b/(1 + ep)·(1 − exp(−(1 + ep)·kt/b)) equals the net flux k·(C0 − Mw/b − Mw/(Hs·Ks)). -/
theorem release_into_finite_water_layer_satisfies_rate_equation (b k C0 t Hs Ks ep Mw : ℝ) (hb : 0 < b) (hk : 0 < k) (hC0 : 0 < C0) (ht : 0 < t)
    (hHs : 0 < Hs) (hKs : 0 < Ks) (eep : ep = b / (Ks * Hs))
    (eMw : Mw = C0 * b / (1 + ep) * (1 - exp ((-(1 + ep)) * k * t / b))) :
    deriv (fun t ↦ C0 * b / (1 + b / (Ks * Hs)) * (1 - exp ((-(1 + b / (Ks * Hs))) * k * t / b))) t = k * (C0 - Mw / b - Mw / (Hs * Ks)) := by
  subst eMw eep
  have hder : HasDerivAt (fun t ↦ C0 * b / (1 + b / (Ks * Hs)) * (1 - exp ((-(1 + b / (Ks * Hs))) * k * t / b))) _ t :=
    ((((hasDerivAt_id' _).const_mul ((-(1 + b / (Ks * Hs))) * k)).div_const b).exp.const_sub 1).const_mul (C0 * b / (1 + b / (Ks * Hs)))
  rw [hder.deriv]
  field_simp
  ring

end LeachingOfAPhotoacidGeneratorFrom
